import Mathlib

/-!
# Algebraic identities for the spectrum of the spin-1/2 Heisenberg trimer

Three spins 1/2 (in units of ħ) interact by isotropic exchange with no magnetic field: H = k12 s₁·s₂ + k23 s₂·s₃ + k13 s₁·s₃. The couplings k12, k23, k13 are real energies. As is their sum, Bs the sum of their three pairwise products, and Cs the sum of their squares. Dsq = Δ² is half the sum of their three squared differences.

The quartet lies at As/4 and the two doublets at −As/4 ± Δ/2, so Δ ≥ 0 is the doublet splitting. In the doublet basis with spins 1 and 2 in a singlet, then a triplet (Condon–Shortley phases), H = −As/4 + K/2, where K = [[−xs, ys], [ys, xs]], xs = k12 − (k23 + k13)/2 and ys = √3(k23 − k13)/2. These levels and this matrix are taken as given; the theorems prove algebraic identities among the quantities in them.
-/

open Real

namespace AlgebraicIdentitiesForTheSpectrumOf

/-- The entries of the doublet matrix K satisfy xs² + ys² = Δ², half the sum of the squared differences of the three couplings. -/
theorem doublet_matrix_entries_sq_sum_eq_splitting_sq (k12 k23 k13 Dsq xs ys : ℝ)
    (eDsq : Dsq = ((k12 - k23) ^ 2 + (k23 - k13) ^ 2 + (k13 - k12) ^ 2) / 2)
    (exs : xs = k12 - (k23 + k13) / 2) (eys : ys = √3 * (k23 - k13) / 2) :
    xs ^ 2 + ys ^ 2 = Dsq := by
  subst eys exs eDsq
  field_simp
  rw [Real.sq_sqrt (by positivity)]
  ring

/-- The sum of the squared couplings minus the sum of their pairwise products equals the squared doublet splitting Δ². -/
theorem splitting_sq_eq_sum_sq_sub_pair_products (k12 k23 k13 Bs Cs Dsq : ℝ) (eBs : Bs = k12 * k23 + k23 * k13 + k13 * k12)
    (eCs : Cs = k12 ^ 2 + k23 ^ 2 + k13 ^ 2)
    (eDsq : Dsq = ((k12 - k23) ^ 2 + (k23 - k13) ^ 2 + (k13 - k12) ^ 2) / 2) :
    Cs - Bs = Dsq := by
  subst eDsq eCs eBs
  ring

/-- The expression As²/2 + Δ², which is the sum of the squared energies of the eight states, equals 3/2 times the sum of the squared couplings. -/
theorem level_sq_sum_eq_three_halves_coupling_sq_sum (k12 k23 k13 As Cs Dsq : ℝ) (eAs : As = k12 + k23 + k13)
    (eCs : Cs = k12 ^ 2 + k23 ^ 2 + k13 ^ 2)
    (eDsq : Dsq = ((k12 - k23) ^ 2 + (k23 - k13) ^ 2 + (k13 - k12) ^ 2) / 2) :
    As ^ 2 / 2 + Dsq = 3 * Cs / 2 := by
  subst eDsq eCs eAs
  ring

/-- The expression (As² − Δ²)/4, which is the product of the signed distances of the quartet above the two doublets, equals 3/4 of the sum of the pairwise products of the couplings. -/
theorem quartet_doublet_gap_product_eq_three_quarters_pair_products (k12 k23 k13 As Bs Dsq : ℝ) (eAs : As = k12 + k23 + k13)
    (eBs : Bs = k12 * k23 + k23 * k13 + k13 * k12)
    (eDsq : Dsq = ((k12 - k23) ^ 2 + (k23 - k13) ^ 2 + (k13 - k12) ^ 2) / 2) :
    (As ^ 2 - Dsq) / 4 = 3 * Bs / 4 := by
  subst eDsq eBs eAs
  ring

/-- The squared distance of the point (k12, k23, k13) from the point of equal couplings (As/3, As/3, As/3) is 2Δ²/3. -/
theorem sq_distance_from_equal_couplings_eq_two_thirds_splitting_sq (k12 k23 k13 As Dsq : ℝ) (eAs : As = k12 + k23 + k13)
    (eDsq : Dsq = ((k12 - k23) ^ 2 + (k23 - k13) ^ 2 + (k13 - k12) ^ 2) / 2) :
    (k12 - As / 3) ^ 2 + (k23 - As / 3) ^ 2 + (k13 - As / 3) ^ 2 = 2 * Dsq / 3 := by
  subst eDsq eAs
  ring

/-- For the open chain, k13 = 0, the squared difference (k12 − k23)² of the two couplings equals (4Δ² − As²)/3, with Δ² and As written out in the couplings. -/
theorem open_chain_coupling_difference_sq (k12 k23 : ℝ) :
    (4 * (((k12 - k23) ^ 2 + (k23 - 0) ^ 2 + (0 - k12) ^ 2) / 2) - (k12 + k23 + 0) ^ 2) / 3 = (k12 - k23) ^ 2 := by
  ring

end AlgebraicIdentitiesForTheSpectrumOf
